import Mathlib

/-!
# s–p hybrid orbitals: density of a hybrid and s character of the fourth hybrid

A real, normalised hybrid of one atom's s and p orbitals has the value (x·rs + √3·rp·y·u)/√(4π) at a point. Here x is its s coefficient, y the length of its vector of p coefficients, rs and rp the s and p radial functions at that radius, and u the cosine of the angle between the hybrid's axis and the point's direction. Its s character is w = x² = 1/(1 + n), where n = y²/x² is its hybridisation index.

Take four mutually orthogonal hybrids, three of whose axes make the same angle th (in radians) with one another. The following are taken as premises: Coulson's directionality theorem gives these three the index n = −1/cos(th), and the four s characters add to one. The fourth hybrid, for example a lone pair, has s character w₄ and index n₄.
-/

open Real

namespace SPHybridOrbitalsDensityOf

/-- For positive x, y, rs and rp, 4π times the density of a hybrid is the sum of a spherical part x²·rs² + y²·rp², a dipole part proportional to u, and a quadrupole part proportional to u² − 1/3. -/
theorem hybrid_density_eq_monopole_add_dipole_add_quadrupole (u x y rs rp : ℝ) (hx : 0 < x) (hy : 0 < y) (hrs : 0 < rs) (hrp : 0 < rp) :
    (x * rs + √3 * rp * y * u) ^ 2 = x ^ 2 * rs ^ 2 + y ^ 2 * rp ^ 2 + 2 * √3 * rs * rp * x * y * u + 3 * rp ^ 2 * y ^ 2 * (u ^ 2 - 1 / 3) := by
  grind

/-- The s character w₄ = 1 − 3/(1 + n) left over by three hybrids of index n = −1/cos(th) equals (1 + 2 cos(th))/(1 − cos(th)), provided the denominators are nonzero. -/
theorem fourth_hybrid_s_character_from_sum_rule (th : ℝ) (hth : 0 < th) (hne : 1 - 1 / cos th ≠ 0) (hne1 : cos th ≠ 0)
    (hne2 : 1 - cos th ≠ 0) :
    1 - 3 / (1 - 1 / cos th) = (1 + 2 * cos th) / (1 - cos th) := by
  grind

/-- The index n₄ = −3 cos(th)/(1 + 2 cos(th)) corresponds to the s character 1/(1 + n₄) = (1 + 2 cos(th))/(1 − cos(th)), provided the denominators are nonzero. -/
theorem fourth_hybrid_s_character_from_index (th : ℝ) (hth : 0 < th) (hne : 1 - 3 * cos th / (1 + 2 * cos th) ≠ 0)
    (hne1 : 1 + 2 * cos th ≠ 0) (hne2 : 1 - cos th ≠ 0) :
    1 / (1 - 3 * cos th / (1 + 2 * cos th)) = (1 + 2 * cos th) / (1 - cos th) := by
  grind

/-- For th > 0 with cos(th) ≠ 1, the derivative of w₄ = (1 + 2 cos(th))/(1 − cos(th)) with respect to the angle th is −3 sin(th)/(1 − cos(th))². -/
theorem deriv_fourth_hybrid_s_character_wrt_angle (th : ℝ) (hth : 0 < th) (hne : 1 - cos th ≠ 0) (hne1 : (1 - cos th) ^ 2 ≠ 0) :
    deriv (fun th ↦ (1 + 2 * cos th) / (1 - cos th)) th = (-3) * sin th / (1 - cos th) ^ 2 := by
  have hder : HasDerivAt (fun th ↦ (1 + 2 * cos th) / (1 - cos th)) _ th :=
    (((hasDerivAt_id' _).cos.const_mul 2).const_add 1).fun_div ((hasDerivAt_id' _).cos.const_sub 1) hne
  rw [hder.deriv]
  ring

end SPHybridOrbitalsDensityOf
